import Mathlib

/-!
# Restricted determinant of singlet O₂ in a two-orbital model: two derivatives of the energy

Singlet O₂ is modelled by a frozen core and two electrons in the orbitals πx and πy, with exchange integral K > 0. An anisotropic environment puts πx below πy by Δ, and a field B along the bond gives b = μ_B·B. A restricted determinant that doubly occupies cos(t/2)·πx + i·sin(t/2)·πy has angular momentum 2ħ·sin t about the bond and energy

E = A + K·cos²t − Δ·cos t + 2b·sin t,

where A is a constant Coulomb integral. For B = 0 and Δ < 2K, the minimum is a complex determinant, the charge current wave, with energy A − Δ²/(4K). These energy expressions are taken as premises.

In the theorems, dd is Δ, kk is K, Ds is Δ/K, bs is b/K, and t is the orbital mixing angle above.
-/

open Real

namespace RestrictedDeterminantOfSingletOIn

/-- For positive Δ and K, the derivative of −Δ²/(4K) with respect to K at fixed Δ is (Δ/(2K))². The differentiated expression is the zero-field energy of the charge current wave, measured from A, when Δ < 2K. -/
theorem charge_current_wave_energy_deriv_wrt_exchange_integral (dd kk : ℝ) (hdd : 0 < dd) (hkk : 0 < kk) :
    deriv (fun kk ↦ (-dd ^ 2) / (4 * kk)) kk = (dd / (2 * kk)) ^ 2 := by
  have hder : HasDerivAt (fun kk ↦ (-dd ^ 2) / (4 * kk)) _ kk :=
    (hasDerivAt_const _ (-dd ^ 2)).fun_div ((hasDerivAt_id' _).const_mul 4) (by positivity)
  rw [hder.deriv]
  ring

/-- For Δ/K > 0, the scaled energy (E − A)/K = cos²t − (Δ/K)·cos t + 2(b/K)·sin t of the restricted determinant in an axial field has the derivative −2·cos t·sin t + (Δ/K)·sin t + 2(b/K)·cos t with respect to the mixing angle t. -/
theorem restricted_energy_deriv_wrt_mixing_angle (Ds bs t : ℝ) (hDs : 0 < Ds) :
    deriv (fun t ↦ (cos t) ^ 2 - Ds * cos t + 2 * bs * sin t) t = (-2) * cos t * sin t + Ds * sin t + 2 * bs * cos t := by
  have hder : HasDerivAt (fun t ↦ (cos t) ^ 2 - Ds * cos t + 2 * bs * sin t) _ t :=
    (((hasDerivAt_id' _).cos.fun_pow 2).fun_sub ((hasDerivAt_id' _).cos.const_mul Ds)).fun_add ((hasDerivAt_id' _).sin.const_mul (2 * bs))
  rw [hder.deriv]
  ring

end RestrictedDeterminantOfSingletOIn
